import Mathlib

/-!
# Capacitive boosting of an inhibited vertical NAND channel

An inhibited NAND string has n equal cells, each with gate-to-channel capacitance Cs; Cq is the total parasitic capacitance to electrodes at fixed voltage. The channel is precharged to voltage w0 and then isolated. By assumption, all cells stay on, the channel has a single voltage, capacitances and stored charges are constant, and channel charge is conserved. After isolation the selected gate rises by the program step dg to voltage vg, and the n−1 pass gates by the pass step dp to vp. The theorems start from the resulting boost (rise in channel voltage), Cs·((n−1)·dp + dg)/(n·Cs + Cq). The coupling ratio is G = n·Cs/(n·Cs + Cq). A cell's overdrive is its gate voltage minus its threshold and the channel voltage; th1 is the highest cell threshold. All variables, including n, are positive reals.
-/

open Real

namespace CapacitiveBoostingOfAnInhibitedVertical

/-- The boost equals the coupling ratio G times the mean gate step, dp + (dg − dp)/n. -/
theorem boost_eq_coupling_ratio_mul_mean_gate_step (Cq Cs dp dg n : ℝ) (hCq : 0 < Cq) (hCs : 0 < Cs) (hdp : 0 < dp) (hdg : 0 < dg)
    (hn : 0 < n) :
    Cs * ((n - 1) * dp + dg) / (n * Cs + Cq) = n * Cs / (n * Cs + Cq) * (dp + (dg - dp) / n) := by
  field_simp
  ring

/-- At fixed program step, the derivative of the boost with respect to the pass step dp is G·(n − 1)/n. -/
theorem deriv_boost_wrt_pass_step (Cq Cs dp dg n : ℝ) (hCq : 0 < Cq) (hCs : 0 < Cs) (hdp : 0 < dp) (hdg : 0 < dg)
    (hn : 0 < n) :
    deriv (fun dp ↦ Cs * ((n - 1) * dp + dg) / (n * Cs + Cq)) dp = n * Cs / (n * Cs + Cq) * (n - 1) / n := by
  have hder : HasDerivAt (fun dp ↦ Cs * ((n - 1) * dp + dg) / (n * Cs + Cq)) _ dp :=
    ((((hasDerivAt_id' _).const_mul (n - 1)).add_const dg).const_mul Cs).div_const (n * Cs + Cq)
  rw [hder.deriv]
  field_simp

/-- At fixed pass step, the derivative of the boost with respect to the program step dg is G/n. -/
theorem deriv_boost_wrt_program_step (Cq Cs dp dg n : ℝ) (hCq : 0 < Cq) (hCs : 0 < Cs) (hdp : 0 < dp) (hdg : 0 < dg)
    (hn : 0 < n) :
    deriv (fun dg ↦ Cs * ((n - 1) * dp + dg) / (n * Cs + Cq)) dg = n * Cs / (n * Cs + Cq) / n := by
  have hder : HasDerivAt (fun dg ↦ Cs * ((n - 1) * dp + dg) / (n * Cs + Cq)) _ dg :=
    (((hasDerivAt_id' _).const_add ((n - 1) * dp)).const_mul Cs).div_const (n * Cs + Cq)
  rw [hder.deriv]
  field_simp

/-- The net change in a pass cell's overdrive, which is the pass step minus the boost, equals (Cq·dp − Cs·(dg − dp))/(n·Cs + Cq). -/
theorem pass_cell_overdrive_change (Cq Cs dp dg n : ℝ) (hCq : 0 < Cq) (hCs : 0 < Cs) (hdp : 0 < dp) (hdg : 0 < dg)
    (hn : 0 < n) :
    dp - n * Cs / (n * Cs + Cq) * (dp + (dg - dp) / n) = (Cq * dp - Cs * (dg - dp)) / (n * Cs + Cq) := by
  field_simp
  ring

/-- If all gates start at w0 + th1, where the cell with the highest threshold has zero overdrive, and end at vp (pass gates) or vg (selected gate), then w0 plus the boost equals (1 − G)·w0 + G·(vp − th1 + (vg − vp)/n). -/
theorem boosted_voltage_for_gates_starting_at_highest_threshold (Cq Cs w0 th1 n vp vg : ℝ) (hCq : 0 < Cq) (hCs : 0 < Cs) (hw0 : 0 < w0) (hth1 : 0 < th1)
    (hn : 0 < n) (hvp : 0 < vp) (hvg : 0 < vg) :
    w0 + Cs * ((n - 1) * (vp - (w0 + th1)) + (vg - (w0 + th1))) / (n * Cs + Cq) = (1 - n * Cs / (n * Cs + Cq)) * w0 + n * Cs / (n * Cs + Cq) * (vp - th1 + (vg - vp) / n) := by
  field_simp
  ring

end CapacitiveBoostingOfAnInhibitedVertical
